import Mathlib

/-!
# Pressure Along a Gas Injector with Choked Holes

An ideal gas at constant temperature T and viscosity μ flows through a long round tube of inner radius a, closed at one end, and leaves through a row of choked holes. The axial flow is steady and laminar, with negligible momentum flux, and the outflow is treated as evenly spread along the tube.

Kq is the flow coefficient πa⁴/(8μRT), with R the gas constant: the molar flow along the tube is −Kq · p · dp/dx, where p is the pressure and x the distance from the inlet. gq is the molar outflow per tube length divided by p.

In the first theorem, z is the distance from the point where the pressure profile reaches zero, measured towards the inlet, and pz is the pressure at z. In the second, s = √(p/pL − 1), where pL > 0 is the pressure at the closed end.
-/

open Real

namespace PressureAlongAGasInjectorWith

/-- The pressure profile p(z) = gq · z²/(6 · Kq) satisfies the once-integrated pressure equation for zero end pressure, Kq · (p · dp/dz)²/2 = gq · p³/3. -/
theorem quadratic_pressure_profile_satisfies_first_integral (z Kq gq pz : ℝ) (hz : 0 < z) (hKq : 0 < Kq) (hgq : 0 < gq)
    (epz : pz = gq * z ^ 2 / (6 * Kq)) :
    Kq * (pz * deriv (fun z ↦ gq * z ^ 2 / (6 * Kq)) z) ^ 2 / 2 = gq * pz ^ 3 / 3 := by
  subst epz
  have hder : HasDerivAt (fun z ↦ gq * z ^ 2 / (6 * Kq)) _ z :=
    (((hasDerivAt_id' _).fun_pow 2).const_mul gq).div_const (6 * Kq)
  rw [hder.deriv]
  field_simp
  ring

/-- With the ratio of local to closed-end pressure written as 1 + s², its cube minus one equals s² · (3 + 3s² + s⁴). -/
theorem pressure_ratio_cubed_sub_one_factorization (s : ℝ) (hs : 0 < s) :
    (1 + s ^ 2) ^ 3 - 1 = s ^ 2 * (3 + 3 * s ^ 2 + s ^ 4) := by
  ring

end PressureAlongAGasInjectorWith
